import Mathlib

/-!
# Two-beam lithographic image: contrast and normalised image log-slope

In optical lithography, two coherent plane waves polarised parallel to the printed lines form the image I(x) = I₀[1 + B cos(2πx/p)]. Here p is the pitch, I₀ the mean intensity, B the contrast (0 < B ≤ 1), and x runs across the lines from the centre of a bright space. If the two beams have positive amplitudes in the ratio r, the contrast is 2r/(1 + r²). A threshold resist prints a space of width w with edges at x = ±w/2, and u = w/p is this width as a fraction of the pitch (0 < u < 1). The normalised image log-slope (NILS) is w·|d ln I/dx| at the edge, which for this image equals 2πuB sin(πu)/(1 + B cos(πu)). These expressions for the contrast and the NILS are taken as premises.
-/

open Real

namespace TwoBeamLithographicImageContrastAnd

/-- For two beams with amplitude ratio r > 0, the contrast 2r/(1 + r²) falls short of 1 by (1 − r)²/(1 + r²). -/
theorem contrast_deficit_from_amplitude_ratio (r : ℝ) (hr : 0 < r) :
    1 - 2 * r / (1 + r ^ 2) = (1 - r) ^ 2 / (1 + r ^ 2) := by
  field_simp
  ring

/-- At fixed relative width u > 0, the derivative of the NILS expression with respect to the contrast B is 2πu sin(πu)/(1 + B cos(πu))², provided B > 0 and the relative edge intensity 1 + B cos(πu) is nonzero. -/
theorem nils_derivative_with_respect_to_contrast (B u : ℝ) (hB : 0 < B) (hu : 0 < u) (hne : 1 + B * cos (π * u) ≠ 0)
    (hne1 : (1 + B * cos (π * u)) ^ 2 ≠ 0) :
    deriv (fun B ↦ 2 * π * u * B * sin (π * u) / (1 + B * cos (π * u))) B = 2 * π * u * sin (π * u) / (1 + B * cos (π * u)) ^ 2 := by
  have hder : HasDerivAt (fun B ↦ 2 * π * u * B * sin (π * u) / (1 + B * cos (π * u))) _ B :=
    (((hasDerivAt_id' _).const_mul (2 * π * u)).mul_const (sin (π * u))).fun_div (((hasDerivAt_id' _).mul_const (cos (π * u))).const_add 1) hne
  rw [hder.deriv]
  ring

end TwoBeamLithographicImageContrastAnd
